import Mathlib

/-!
# Temperature and pressure sensitivity of the dose from a bubbler

A carrier gas flows steadily through a liquid dopant source and leaves saturated with vapour. The premises are ideal gases, an insoluble carrier, zero molar volume of the liquid, a constant molar heat of vaporisation L, and a vapour pressure below the total pressure.

Here t is the absolute temperature of the liquid, p is the total headspace pressure, and q = L/R, with R the gas constant. The integrated Clapeyron equation gives the vapour pressure pvs = w·exp(−q/t), where w is a constant prefactor with the dimension of pressure. The mole balance gives ys = pvs/(p − pvs), the molar flow of vapour divided by that of the carrier. The theorems take both expressions as given. At fixed carrier flow, the dose (the molar flow of vapour) is proportional to ys. The symbol s stands for the pressure ratio pvs/p.
-/

open Real

namespace TemperatureAndPressureSensitivityOfThe

/-- At fixed total pressure, the derivative of the vapour-to-carrier flow ratio with respect to temperature, divided by that ratio, equals (q/t²)·p/(p − pvs). -/
theorem temperature_sensitivity_of_flow_ratio (t q p w pvs ys : ℝ) (ht : 0 < t) (hq : 0 < q) (hp : 0 < p) (hw : 0 < w)
    (hne : p - pvs ≠ 0) (hne1 : ys ≠ 0) (hne2 : p - w * exp ((-q) / t) ≠ 0)
    (epvs : pvs = w * exp ((-q) / t)) (eys : ys = pvs / (p - pvs)) :
    deriv (fun t ↦ w * exp ((-q) / t) / (p - w * exp ((-q) / t))) t / ys = q / t ^ 2 * p / (p - pvs) := by
  subst eys epvs
  have hder : HasDerivAt (fun t ↦ w * exp ((-q) / t) / (p - w * exp ((-q) / t))) _ t :=
    (((hasDerivAt_const _ (-q)).fun_div (hasDerivAt_id' _) (by positivity)).exp.const_mul w).fun_div ((((hasDerivAt_const _ (-q)).fun_div (hasDerivAt_id' _) (by positivity)).exp.const_mul w).const_sub p) hne2
  rw [hder.deriv]
  field_simp
  ring

/-- At fixed temperature, the logarithmic sensitivity of the vapour-to-carrier flow ratio to the total pressure, (p/ys)·∂ys/∂p, equals −p/(p − pvs). -/
theorem log_pressure_sensitivity_of_flow_ratio (t q p w pvs ys : ℝ) (ht : 0 < t) (hq : 0 < q) (hp : 0 < p) (hw : 0 < w)
    (hne : p - pvs ≠ 0) (hne1 : ys ≠ 0) (hne2 : p - w * exp ((-q) / t) ≠ 0)
    (epvs : pvs = w * exp ((-q) / t)) (eys : ys = pvs / (p - pvs)) :
    p * deriv (fun p ↦ w * exp ((-q) / t) / (p - w * exp ((-q) / t))) p / ys = (-p) / (p - pvs) := by
  subst eys epvs
  have hder : HasDerivAt (fun p ↦ w * exp ((-q) / t) / (p - w * exp ((-q) / t))) _ p :=
    (hasDerivAt_const _ (w * exp ((-q) / t))).fun_div ((hasDerivAt_id' _).sub_const (w * exp ((-q) / t))) hne2
  rw [hder.deriv]
  field_simp
  ring

/-- For a positive pressure ratio s ≠ 1, the amplification factor 1/(1 − s), that is p/(p − pvs), equals 1 + s plus the exact remainder s²/(1 − s). -/
theorem amplification_factor_expansion_with_remainder (s : ℝ) (hs : 0 < s) (hne : 1 - s ≠ 0) :
    1 / (1 - s) = 1 + s + s ^ 2 / (1 - s) := by
  field_simp
  ring

end TemperatureAndPressureSensitivityOfThe
